import Mathlib

/-!
# Quasispin factors for one-body matrix elements and determinant counts in d³

A shell of orbital angular momentum ls holds ns electrons in LS coupling. States of seniority vs have quasispin Q = (2·ls + 1 − vs)/2 and projection M = (ns − 2·ls − 1)/2. An even tensor (a one-body double tensor whose spin and orbital ranks have an even, nonzero sum) is a component of a quasispin vector. By the Wigner–Eckart theorem, its matrix elements, relative to their values at ns = vs, carry the factor −M/Q between equal seniorities, and the square root of ((Q + 1)² − M²)/((Q + 1)² − Q²) between seniorities vs and vs − 2. These facts are premises; the theorems verify algebraic steps, with all variables positive reals.

For counting determinants of d³, the exponent of the auxiliary variable x records the orbital projection M_L, and χ(x) = x² + x + 1 + 1/x + 1/x² represents the five d orbitals.
-/

open Real

namespace QuasispinFactorsForOneBodyMatrix

/-- The squared quasispin raising coefficient (Q − M)(Q + M + 1) equals (4·ls + 2 − ns − vs)(ns − vs + 2)/4. -/
theorem quasispin_ladder_coefficient_squared (ls vs ns : ℝ) (hls : 0 < ls) (hvs : 0 < vs) (hns : 0 < ns) :
    ((2 * ls + 1 - vs) / 2 - (ns - 2 * ls - 1) / 2) * ((2 * ls + 1 - vs) / 2 + (ns - 2 * ls - 1) / 2 + 1) = (4 * ls + 2 - ns - vs) * (ns - vs + 2) / 4 := by
  ring

/-- For Q ≠ 0, the factor −M/Q of an even tensor between states of equal seniority equals (2·ls + 1 − ns)/(2·ls + 1 − vs). -/
theorem equal_seniority_factor (ls vs ns : ℝ) (hls : 0 < ls) (hvs : 0 < vs) (hns : 0 < ns)
    (hne : (2 * ls + 1 - vs) / 2 ≠ 0) (hne1 : 2 * ls + 1 - vs ≠ 0) :
    (-((ns - 2 * ls - 1) / 2)) / ((2 * ls + 1 - vs) / 2) = (2 * ls + 1 - ns) / (2 * ls + 1 - vs) := by
  field_simp
  ring

/-- The squared factor ((Q + 1)² − M²)/((Q + 1)² − Q²) between seniorities vs and vs − 2 equals (ns − vs + 2)(4·ls + 4 − ns − vs)/(4(2·ls + 2 − vs)), provided the denominators are nonzero. -/
theorem seniority_changing_factor_squared (ls vs ns : ℝ) (hls : 0 < ls) (hvs : 0 < vs) (hns : 0 < ns)
    (hne : ((2 * ls + 3 - vs) / 2) ^ 2 - ((2 * ls + 1 - vs) / 2) ^ 2 ≠ 0)
    (hne1 : 4 * (2 * ls + 2 - vs) ≠ 0) :
    (((2 * ls + 3 - vs) / 2) ^ 2 - ((ns - 2 * ls - 1) / 2) ^ 2) / (((2 * ls + 3 - vs) / 2) ^ 2 - ((2 * ls + 1 - vs) / 2) ^ 2) = (ns - vs + 2) * (4 * ls + 4 - ns - vs) / (4 * (2 * ls + 2 - vs)) := by
  grind

/-- The generating function (χ(x)³ − 3χ(x)χ(x²) + 2χ(x³))/6 for three spin-up d electrons (M_S = 3/2) expands with coefficients 2, 2, 1, 1 for |M_L| = 0, 1, 2, 3. -/
theorem d3_determinant_counts_spin_projection_three_halves (x : ℝ) (hx : 0 < x) :
    ((x ^ 2 + x + 1 + 1 / x + 1 / x ^ 2) ^ 3 - 3 * (x ^ 2 + x + 1 + 1 / x + 1 / x ^ 2) * (x ^ 4 + x ^ 2 + 1 + 1 / x ^ 2 + 1 / x ^ 4) + 2 * (x ^ 6 + x ^ 3 + 1 + 1 / x ^ 3 + 1 / x ^ 6)) / 6 = 2 + 2 * (x + 1 / x) + (x ^ 2 + 1 / x ^ 2) + (x ^ 3 + 1 / x ^ 3) := by
  field_simp
  ring

/-- The generating function χ(x)·(χ(x)² − χ(x²))/2 for two spin-up d electrons and one spin-down d electron (M_S = 1/2) expands with coefficients 8, 8, 6, 4, 2, 1 for |M_L| = 0, 1, 2, 3, 4, 5. -/
theorem d3_determinant_counts_spin_projection_one_half (x : ℝ) (hx : 0 < x) :
    ((x ^ 2 + x + 1 + 1 / x + 1 / x ^ 2) ^ 2 - (x ^ 4 + x ^ 2 + 1 + 1 / x ^ 2 + 1 / x ^ 4)) / 2 * (x ^ 2 + x + 1 + 1 / x + 1 / x ^ 2) = 8 + 8 * (x + 1 / x) + 6 * (x ^ 2 + 1 / x ^ 2) + 4 * (x ^ 3 + 1 / x ^ 3) + 2 * (x ^ 4 + 1 / x ^ 4) + (x ^ 5 + 1 / x ^ 5) := by
  field_simp
  ring

/-- In the d shell (ls = 2), the squared factor between seniorities 3 and 1 reduces to (ns − 1)(9 − ns)/12. -/
theorem d_shell_seniority_three_to_one_factor_squared (ns : ℝ) (hns : 0 < ns) :
    (ns - 3 + 2) * (4 * 2 + 4 - ns - 3) / (4 * (2 * 2 + 2 - 3)) = (ns - 1) * (9 - ns) / 12 := by
  ring

end QuasispinFactorsForOneBodyMatrix
